import Mathlib

/-!
# Walk exponents on a randomly blocked square lattice at the percolation threshold

An adsorbate hops on a square lattice whose sites are blocked at random. Just above the percolation threshold p_c of the open fraction p, the correlation length scales as (p − p_c)^(−nu), the density of the spanning cluster as (p − p_c)^g and the conductivity as (p − p_c)^m.

At the threshold, with displacements far below the correlation length, the mean square displacement grows with time t as t^kk for walkers that start on the spanning cluster, and as t^qq for walkers that start on any open site. Scaling then gives the walk dimension d_w = 2/kk and the ratios g/nu = 2(1 − qq/kk) and m/nu = 2(1 − qq)/kk.

The fitted kk and qq have independent errors of equal standard size s. To first order, the variance of a derived quantity is s² times the sum of its squared partial derivatives.
-/

open Real

namespace WalkExponentsOnARandomlyBlocked

/-- For the walk dimension d_w = 2 + (m − g)/nu, the product nu·(d_w − 2) equals m − g, the exponent in p − p_c of the diffusion coefficient on the spanning cluster. -/
theorem nu_mul_walk_dimension_sub_two (nu m g : ℝ) (hnu : 0 < nu) (hm : 0 < m) (hg : 0 < g) :
    nu * (2 + (m - g) / nu - 2) = m - g := by
  field_simp
  ring

/-- With d_w = 2/kk and g/nu = 2(1 − qq/kk), the sum d_w − 2 + g/nu equals 2(1 − qq)/kk, the expression for m/nu. -/
theorem conductivity_ratio_from_walk_exponents (kk qq : ℝ) (hkk : 0 < kk) (hqq : 0 < qq) :
    2 / kk - 2 + 2 * (1 - qq / kk) = 2 * (1 - qq) / kk := by
  ring

/-- The squared partial derivatives of g/nu = 2(1 − qq/kk) with respect to kk and qq add up to (2/kk)²(1 + (qq/kk)²). -/
theorem sum_sq_partial_derivs_density_ratio (kk qq : ℝ) (hkk : 0 < kk) (hqq : 0 < qq) :
    (deriv (fun kk ↦ 2 * (1 - qq / kk)) kk) ^ 2 + (deriv (fun qq ↦ 2 * (1 - qq / kk)) qq) ^ 2 = (2 / kk) ^ 2 * (1 + (qq / kk) ^ 2) := by
  have hder1 : HasDerivAt (fun kk ↦ 2 * (1 - qq / kk)) _ kk :=
    (((hasDerivAt_const _ qq).fun_div (hasDerivAt_id' _) (by positivity)).const_sub 1).const_mul 2
  have hder2 : HasDerivAt (fun qq ↦ 2 * (1 - qq / kk)) _ qq :=
    (((hasDerivAt_id' _).div_const kk).const_sub 1).const_mul 2
  rw [hder1.deriv, hder2.deriv]
  ring

/-- The squared partial derivatives of m/nu = 2(1 − qq)/kk with respect to kk and qq add up to (2/kk)²(1 + ((1 − qq)/kk)²). -/
theorem sum_sq_partial_derivs_conductivity_ratio (kk qq : ℝ) (hkk : 0 < kk) (hqq : 0 < qq) :
    (deriv (fun kk ↦ 2 * (1 - qq) / kk) kk) ^ 2 + (deriv (fun qq ↦ 2 * (1 - qq) / kk) qq) ^ 2 = (2 / kk) ^ 2 * (1 + ((1 - qq) / kk) ^ 2) := by
  have hder1 : HasDerivAt (fun kk ↦ 2 * (1 - qq) / kk) _ kk :=
    (hasDerivAt_const _ (2 * (1 - qq))).fun_div (hasDerivAt_id' _) (by positivity)
  have hder2 : HasDerivAt (fun qq ↦ 2 * (1 - qq) / kk) _ qq :=
    (((hasDerivAt_id' _).const_sub 1).const_mul 2).div_const kk
  rw [hder1.deriv, hder2.deriv]
  ring

/-- The squared derivative of the walk dimension d_w = 2/kk with respect to kk is (2/kk²)². -/
theorem sq_deriv_walk_dimension (kk : ℝ) (hkk : 0 < kk) :
    (deriv (fun kk ↦ 2 / kk) kk) ^ 2 = (2 / kk ^ 2) ^ 2 := by
  have hder : HasDerivAt (fun kk ↦ 2 / kk) _ kk :=
    (hasDerivAt_const _ 2).fun_div (hasDerivAt_id' _) (by positivity)
  rw [hder.deriv]
  ring

end WalkExponentsOnARandomlyBlocked
